import Mathlib

/-!
# Pair moments and occupation statistics in a two-site cell model of a polar gas

A classical polar gas is modelled by independent cells of two sites a distance d apart, each empty or holding one molecule: a point dipole μ₀ with isotropic polarisability α₀, pointing along ±X, ±Y or ±Z. A pair has dipole μ₁₂, including induced moments, and Stockmayer energy u₁₂, whose Lennard-Jones part has Boltzmann factor w. Here y = μ₀²/(4πε₀d³kT) and a = α₀/(4πε₀d³). Mutual induction multiplies axial and transverse moments by fpa = 1/(1−2a) and fpe = 1/(1+a); dl is the relative excess of the pair's mean polarisability over 2α₀. Averaging over 36 pair orientations, Gs = ⟨exp(−u₁₂/kT)⟩, G6 = Gs/w, S6 = ⟨μ₁₂² exp(−u₁₂/kT)⟩/(2μ₀²w) and H6 = S6−G6. The dipolar part of the second dielectric virial coefficient is proportional to w·H6. Hlow is H6 through first order in y; lam is a molecule's activity on a site.
-/

open Real

namespace PairMomentsAndOccupationStatisticsIn

/-- The mean of one axial and two transverse induction factors, (fpa + 2·fpe)/3, exceeds 1 by dl = 2a²/[(1 − 2a)(1 + a)]. -/
theorem pair_polarisability_relative_excess (a dl fpa fpe : ℝ) (ha : 0 < a) (hne : (1 - 2 * a) * (1 + a) ≠ 0) (hne1 : 1 - 2 * a ≠ 0)
    (edl : dl = 2 * a ^ 2 / ((1 - 2 * a) * (1 + a))) (efpa : fpa = 1 / (1 - 2 * a))
    (efpe : fpe = 1 / (1 + a)) :
    (fpa + 2 * fpe) / 3 - 1 = dl := by
  subst efpe efpa edl
  field_simp
  ring

/-- Given the closed forms of the orientation averages G6 and S6, 9·H6 is the sum of the induction terms (fpa² − 1)(exp(2y) + 2) and 2(fpe² − 1)(exp(−y) + 2) and the rigid-dipole term sinh 2y − 2 sinh y. -/
theorem dipolar_term_splits_into_induction_and_rigid_parts (y a G6 fpa fpe S6 H6 : ℝ) (hy : 0 < y) (ha : 0 < a) (hne : 1 - 2 * a ≠ 0)
    (eG6 : G6 = (cosh (2 * y) + 2 * cosh y + 6) / 9) (efpa : fpa = 1 / (1 - 2 * a))
    (efpe : fpe = 1 / (1 + a))
    (eS6 : S6 = (fpa ^ 2 * (exp (2 * y) + 2) + 2 * fpe ^ 2 * (exp (-y) + 2)) / 9)
    (eH6 : H6 = S6 - G6) :
    9 * H6 = (fpa ^ 2 - 1) * (exp (2 * y) + 2) + 2 * (fpe ^ 2 - 1) * (exp (-y) + 2) + sinh (2 * y) - 2 * sinh y := by
  subst eH6 eS6 efpe efpa eG6
  simp only [Real.sinh_eq, Real.cosh_eq, Real.tanh_eq_sinh_div_cosh]
  field_simp
  ring

/-- For the zero-field grand partition function of a cell, ξ₀ = 1 + 2·lam + lam²·Gs, the mean number of molecules lam·∂(ln ξ₀)/∂lam equals (2·lam + 2·lam²·Gs)/ξ₀. -/
theorem mean_cell_occupation_from_partition_function (lam Gs : ℝ) (hlam : 0 < lam) (hGs : 0 < Gs) :
    lam * deriv (fun lam ↦ log (1 + 2 * lam + lam ^ 2 * Gs)) lam = (2 * lam + 2 * lam ^ 2 * Gs) / (1 + 2 * lam + lam ^ 2 * Gs) := by
  have hder : HasDerivAt (fun lam ↦ log (1 + 2 * lam + lam ^ 2 * Gs)) _ lam :=
    ((((hasDerivAt_id' _).const_mul 2).const_add 1).fun_add (((hasDerivAt_id' _).fun_pow 2).mul_const Gs)).log (by positivity)
  rw [hder.deriv]
  ring

/-- The expression 2·Gs·θ²/[1 + 2(Gs − 1)θ + √(1 + 4(Gs − 1)θ(1 − θ))] for the probability that a cell is doubly occupied, with θ the fraction of filled sites, equals 1 at θ = 1. -/
theorem double_occupation_eq_one_at_full_filling (Gs : ℝ) (hGs : 0 < Gs)
    (hne : 1 + 2 * (Gs - 1) * 1 + √(1 + 4 * (Gs - 1) * 1 * (1 - 1)) ≠ 0) :
    2 * Gs * 1 ^ 2 / (1 + 2 * (Gs - 1) * 1 + √(1 + 4 * (Gs - 1) * 1 * (1 - 1))) = 1 := by
  grind

/-- The weak-coupling expression Hlow = [a²(6 − 4a − 4a²) + 2y(6a − 3a²)/9]/[(1 − 2a)²(1 + a)²] equals (fpa² + 2·fpe²)/3 − 1 + 2y(fpa² − fpe²)/9. -/
theorem weak_coupling_dipolar_term_in_induction_factors (y a Hlow fpa fpe : ℝ) (hy : 0 < y) (ha : 0 < a)
    (hne : (1 - 2 * a) ^ 2 * (1 + a) ^ 2 ≠ 0) (hne1 : 1 - 2 * a ≠ 0)
    (eHlow : Hlow = (a ^ 2 * (6 - 4 * a - 4 * a ^ 2) + 2 * y * (6 * a - 3 * a ^ 2) / 9) / ((1 - 2 * a) ^ 2 * (1 + a) ^ 2))
    (efpa : fpa = 1 / (1 - 2 * a)) (efpe : fpe = 1 / (1 + a)) :
    Hlow = (fpa ^ 2 + 2 * fpe ^ 2) / 3 - 1 + 2 * y * (fpa ^ 2 - fpe ^ 2) / 9 := by
  subst efpe efpa eHlow
  grind

end PairMomentsAndOccupationStatisticsIn
